import Mathlib

/-!
# Chlorine removal and open sites on a surface exposed to atomic hydrogen

Atomic hydrogen strikes a fixed number of equivalent surface sites, each chlorine-terminated, hydrogen-terminated or open, with fractions thc, thh, tho summing to 1 (initially ci, hini, oi). It abstracts Cl, attaches to open sites and abstracts bound H with constant positive cross-sections sc, sa, sh respectively. Each abstraction opens a site. Derivatives are with respect to the fluence x (atoms arrived per area).

Write St = sa+sh, fs = sh/St, us = (1−fs)·tho−fs·thh and, for St ≠ sc, gs = (exp(−sc·x)−exp(−St·x))/(St−sc). The closed-form coverages are thc = ci·exp(−sc·x), tho = fs+(oi−fs)·exp(−St·x)+(sc−sh)·ci·gs and thh = 1−thc−tho, with x, ci, oi positive.

The symbols pc, ph, po are arbitrary positive values of the Cl, H and open fractions. Additional hydrogen loss enters only through kk, which is either a rate per site and unit fluence or a first-order desorption rate constant divided by the flux, as indicated.
-/

open Real

namespace ChlorineRemovalAndOpenSitesOn

/-- The exponential chlorine coverage ci·exp(−sc·x) has derivative −sc·thc with respect to the fluence. -/
theorem chlorine_coverage_satisfies_rate_equation (sc x ci thc : ℝ) (hsc : 0 < sc) (hx : 0 < x) (hci : 0 < ci)
    (ethc : thc = ci * exp ((-sc) * x)) :
    deriv (fun x ↦ ci * exp ((-sc) * x)) x = (-sc) * thc := by
  subst ethc
  have hder : HasDerivAt (fun x ↦ ci * exp ((-sc) * x)) _ x :=
    ((hasDerivAt_id' _).const_mul (-sc)).exp.const_mul ci
  rw [hder.deriv]
  ring

/-- The derivative of the closed-form open-site fraction equals the rates of Cl abstraction and H abstraction minus the rate of attachment, sc·thc + sh·thh − sa·tho. -/
theorem open_fraction_satisfies_rate_equation (sc sa sh x ci oi thc St fs gs tho thh : ℝ) (hsc : 0 < sc) (hsa : 0 < sa) (hsh : 0 < sh)
    (hx : 0 < x) (hci : 0 < ci) (hoi : 0 < oi) (hne : St - sc ≠ 0) (hne1 : sa + sh - sc ≠ 0)
    (ethc : thc = ci * exp ((-sc) * x)) (eSt : St = sa + sh) (efs : fs = sh / St)
    (egs : gs = (exp ((-sc) * x) - exp ((-St) * x)) / (St - sc))
    (etho : tho = fs + (oi - fs) * exp ((-St) * x) + (sc - sh) * ci * gs)
    (ethh : thh = 1 - thc - tho) :
    deriv (fun x ↦ sh / (sa + sh) + (oi - sh / (sa + sh)) * exp ((-(sa + sh)) * x) + (sc - sh) * ci * ((exp ((-sc) * x) - exp ((-(sa + sh)) * x)) / (sa + sh - sc))) x = sc * thc + sh * thh - sa * tho := by
  subst ethh etho egs efs eSt ethc
  have hder : HasDerivAt (fun x ↦ sh / (sa + sh) + (oi - sh / (sa + sh)) * exp ((-(sa + sh)) * x) + (sc - sh) * ci * ((exp ((-sc) * x) - exp ((-(sa + sh)) * x)) / (sa + sh - sc))) _ x :=
    ((((hasDerivAt_id' _).const_mul (-(sa + sh))).exp.const_mul (oi - sh / (sa + sh))).const_add (sh / (sa + sh))).fun_add (((((hasDerivAt_id' _).const_mul (-sc)).exp.fun_sub ((hasDerivAt_id' _).const_mul (-(sa + sh))).exp).div_const (sa + sh - sc)).const_mul ((sc - sh) * ci))
  rw [hder.deriv]
  field_simp
  ring

/-- The derivative of the closed-form hydrogen coverage equals the rate of attachment minus the rate of H abstraction, sa·tho − sh·thh. -/
theorem hydrogen_coverage_satisfies_rate_equation (sc sa sh x ci oi thc St fs gs tho thh : ℝ) (hsc : 0 < sc) (hsa : 0 < sa) (hsh : 0 < sh)
    (hx : 0 < x) (hci : 0 < ci) (hoi : 0 < oi) (hne : St - sc ≠ 0) (hne1 : sa + sh - sc ≠ 0)
    (ethc : thc = ci * exp ((-sc) * x)) (eSt : St = sa + sh) (efs : fs = sh / St)
    (egs : gs = (exp ((-sc) * x) - exp ((-St) * x)) / (St - sc))
    (etho : tho = fs + (oi - fs) * exp ((-St) * x) + (sc - sh) * ci * gs)
    (ethh : thh = 1 - thc - tho) :
    deriv (fun x ↦ 1 - ci * exp ((-sc) * x) - (sh / (sa + sh) + (oi - sh / (sa + sh)) * exp ((-(sa + sh)) * x) + (sc - sh) * ci * ((exp ((-sc) * x) - exp ((-(sa + sh)) * x)) / (sa + sh - sc)))) x = sa * tho - sh * thh := by
  subst ethh etho egs efs eSt ethc
  have hder : HasDerivAt (fun x ↦ 1 - ci * exp ((-sc) * x) - (sh / (sa + sh) + (oi - sh / (sa + sh)) * exp ((-(sa + sh)) * x) + (sc - sh) * ci * ((exp ((-sc) * x) - exp ((-(sa + sh)) * x)) / (sa + sh - sc)))) _ x :=
    ((((hasDerivAt_id' _).const_mul (-sc)).exp.const_mul ci).const_sub 1).fun_sub (((((hasDerivAt_id' _).const_mul (-(sa + sh))).exp.const_mul (oi - sh / (sa + sh))).const_add (sh / (sa + sh))).fun_add (((((hasDerivAt_id' _).const_mul (-sc)).exp.fun_sub ((hasDerivAt_id' _).const_mul (-(sa + sh))).exp).div_const (sa + sh - sc)).const_mul ((sc - sh) * ci)))
  rw [hder.deriv]
  field_simp
  ring

/-- The closed-form open-site fraction satisfies d(tho)/dx + St·tho = sh + (sc − sh)·thc. -/
theorem open_fraction_satisfies_linear_equation (sc sa sh x ci oi St thc fs gs tho : ℝ) (hsc : 0 < sc) (hsa : 0 < sa) (hsh : 0 < sh)
    (hx : 0 < x) (hci : 0 < ci) (hoi : 0 < oi) (hne : St - sc ≠ 0) (hne1 : sa + sh - sc ≠ 0)
    (eSt : St = sa + sh) (ethc : thc = ci * exp ((-sc) * x)) (efs : fs = sh / St)
    (egs : gs = (exp ((-sc) * x) - exp ((-St) * x)) / (St - sc))
    (etho : tho = fs + (oi - fs) * exp ((-St) * x) + (sc - sh) * ci * gs) :
    deriv (fun x ↦ sh / (sa + sh) + (oi - sh / (sa + sh)) * exp ((-(sa + sh)) * x) + (sc - sh) * ci * ((exp ((-sc) * x) - exp ((-(sa + sh)) * x)) / (sa + sh - sc))) x + St * tho = sh + (sc - sh) * thc := by
  subst etho egs efs ethc eSt
  have hder : HasDerivAt (fun x ↦ sh / (sa + sh) + (oi - sh / (sa + sh)) * exp ((-(sa + sh)) * x) + (sc - sh) * ci * ((exp ((-sc) * x) - exp ((-(sa + sh)) * x)) / (sa + sh - sc))) _ x :=
    ((((hasDerivAt_id' _).const_mul (-(sa + sh))).exp.const_mul (oi - sh / (sa + sh))).const_add (sh / (sa + sh))).fun_add (((((hasDerivAt_id' _).const_mul (-sc)).exp.fun_sub ((hasDerivAt_id' _).const_mul (-(sa + sh))).exp).div_const (sa + sh - sc)).const_mul ((sc - sh) * ci))
  rw [hder.deriv]
  field_simp
  ring

/-- At zero fluence the closed-form open-site fraction equals its initial value oi. -/
theorem open_fraction_at_zero_fluence (sc sa sh ci oi : ℝ) (hsc : 0 < sc) (hsa : 0 < sa) (hsh : 0 < sh) (hci : 0 < ci)
    (hoi : 0 < oi) (hne : sa + sh - sc ≠ 0) :
    sh / (sa + sh) + (oi - sh / (sa + sh)) * exp ((-(sa + sh)) * 0) + (sc - sh) * ci * ((exp ((-sc) * 0) - exp ((-(sa + sh)) * 0)) / (sa + sh - sc)) = oi := by
  norm_num

/-- The closed-form hydrogen coverage satisfies d(thh)/dx + St·thh = sa·(1 − thc). -/
theorem hydrogen_coverage_satisfies_linear_equation (sc sa sh x ci oi St thc fs gs tho thh : ℝ) (hsc : 0 < sc) (hsa : 0 < sa) (hsh : 0 < sh)
    (hx : 0 < x) (hci : 0 < ci) (hoi : 0 < oi) (hne : St - sc ≠ 0) (hne1 : sa + sh - sc ≠ 0)
    (eSt : St = sa + sh) (ethc : thc = ci * exp ((-sc) * x)) (efs : fs = sh / St)
    (egs : gs = (exp ((-sc) * x) - exp ((-St) * x)) / (St - sc))
    (etho : tho = fs + (oi - fs) * exp ((-St) * x) + (sc - sh) * ci * gs)
    (ethh : thh = 1 - thc - tho) :
    deriv (fun x ↦ 1 - ci * exp ((-sc) * x) - (sh / (sa + sh) + (oi - sh / (sa + sh)) * exp ((-(sa + sh)) * x) + (sc - sh) * ci * ((exp ((-sc) * x) - exp ((-(sa + sh)) * x)) / (sa + sh - sc)))) x + St * thh = sa * (1 - thc) := by
  subst ethh etho egs efs ethc eSt
  have hder : HasDerivAt (fun x ↦ 1 - ci * exp ((-sc) * x) - (sh / (sa + sh) + (oi - sh / (sa + sh)) * exp ((-(sa + sh)) * x) + (sc - sh) * ci * ((exp ((-sc) * x) - exp ((-(sa + sh)) * x)) / (sa + sh - sc)))) _ x :=
    ((((hasDerivAt_id' _).const_mul (-sc)).exp.const_mul ci).const_sub 1).fun_sub (((((hasDerivAt_id' _).const_mul (-(sa + sh))).exp.const_mul (oi - sh / (sa + sh))).const_add (sh / (sa + sh))).fun_add (((((hasDerivAt_id' _).const_mul (-sc)).exp.fun_sub ((hasDerivAt_id' _).const_mul (-(sa + sh))).exp).div_const (sa + sh - sc)).const_mul ((sc - sh) * ci)))
  rw [hder.deriv]
  field_simp
  ring

/-- The weighted difference us = (1 − fs)·tho − fs·thh equals tho − fs·(1 − thc), the excess of the open-site fraction over the share fs of the chlorine-free sites. -/
theorem weighted_difference_eq_open_site_excess (sc sa sh x ci oi St fs thc gs tho thh us : ℝ) (hsc : 0 < sc) (hsa : 0 < sa)
    (hsh : 0 < sh) (hx : 0 < x) (hci : 0 < ci) (hoi : 0 < oi) (hne : St - sc ≠ 0)
    (eSt : St = sa + sh) (efs : fs = sh / St) (ethc : thc = ci * exp ((-sc) * x))
    (egs : gs = (exp ((-sc) * x) - exp ((-St) * x)) / (St - sc))
    (etho : tho = fs + (oi - fs) * exp ((-St) * x) + (sc - sh) * ci * gs)
    (ethh : thh = 1 - thc - tho) (eus : us = (1 - fs) * tho - fs * thh) :
    us = tho - fs * (1 - thc) := by
  subst eus ethh etho egs ethc efs eSt
  ring

/-- Let an additional process turn hydrogen-terminated sites into open ones at the rate kk per site and unit fluence. Then (1 − fs) times the net rate for open sites, minus fs times the net rate for hydrogen-terminated sites, plus St·((1 − fs)·po − fs·ph), equals (1 − fs)·sc·pc + kk. -/
theorem open_site_excess_balance_with_extra_hydrogen_loss (sc sa sh kk pc po ph St fs : ℝ) (hsc : 0 < sc) (hsa : 0 < sa) (hsh : 0 < sh)
    (hkk : 0 < kk) (hpc : 0 < pc) (hpo : 0 < po) (hph : 0 < ph) (eSt : St = sa + sh)
    (efs : fs = sh / St) :
    (1 - fs) * (sc * pc + sh * ph - sa * po + kk) - fs * (sa * po - sh * ph - kk) + St * ((1 - fs) * po - fs * ph) = (1 - fs) * sc * pc + kk := by
  subst efs eSt
  field_simp
  ring

/-- For the closed-form coverages, with no additional hydrogen loss, the excess us equals its initial value (1 − fs)·oi − fs·hini multiplied by exp(−St·x), plus (1 − fs)·sc·ci·gs. -/
theorem open_site_excess_closed_form (sc sa sh x ci oi St fs gs hini thc tho thh us : ℝ) (hsc : 0 < sc) (hsa : 0 < sa)
    (hsh : 0 < sh) (hx : 0 < x) (hci : 0 < ci) (hoi : 0 < oi) (hne : St - sc ≠ 0)
    (eSt : St = sa + sh) (efs : fs = sh / St)
    (egs : gs = (exp ((-sc) * x) - exp ((-St) * x)) / (St - sc)) (ehini : hini = 1 - ci - oi)
    (ethc : thc = ci * exp ((-sc) * x))
    (etho : tho = fs + (oi - fs) * exp ((-St) * x) + (sc - sh) * ci * gs)
    (ethh : thh = 1 - thc - tho) (eus : us = (1 - fs) * tho - fs * thh) :
    us = ((1 - fs) * oi - fs * hini) * exp ((-St) * x) + (1 - fs) * sc * ci * gs := by
  subst eus ethh etho ethc ehini egs efs eSt
  field_simp
  ring

/-- Let kk be the first-order rate constant of hydrogen desorption divided by the constant flux. The expression (sh + kk)/(St + kk) for the steady open-site fraction equals fs plus sa·kk/(St·(St + kk)). -/
theorem steady_open_fraction_shift_from_desorption (sa sh kk St fs : ℝ) (hsa : 0 < sa) (hsh : 0 < sh) (hkk : 0 < kk) (eSt : St = sa + sh)
    (efs : fs = sh / St) :
    (sh + kk) / (St + kk) = fs + sa * kk / (St * (St + kk)) := by
  subst efs eSt
  field_simp
  ring

/-- For St ≠ sc, the function (exp((St − sc)·x) − 1)/(St − sc), which is gs rescaled by exp(St·x), has derivative exp((St − sc)·x) with respect to the fluence. -/
theorem derivative_of_rescaled_gs (sc sa sh x St : ℝ) (hsc : 0 < sc) (hsa : 0 < sa) (hsh : 0 < sh) (hx : 0 < x)
    (hne : sa + sh - sc ≠ 0) (eSt : St = sa + sh) :
    deriv (fun x ↦ (exp ((sa + sh - sc) * x) - 1) / (sa + sh - sc)) x = exp ((St - sc) * x) := by
  subst eSt
  have hder : HasDerivAt (fun x ↦ (exp ((sa + sh - sc) * x) - 1) / (sa + sh - sc)) _ x :=
    (((hasDerivAt_id' _).const_mul (sa + sh - sc)).exp.sub_const 1).div_const (sa + sh - sc)
  rw [hder.deriv]
  field_simp

end ChlorineRemovalAndOpenSitesOn
